import Mathlib

/-!
# Useful fraction of secondary electrons at a magnetron cathode without reflection and with total reflection

An electron emitted from a magnetron cathode flies along an arc in crossed electric and magnetic fields. It is useful if it collides with a gas atom before the cathode absorbs it. Every collision-free flight returns it to the cathode, where it is reflected with probability r and otherwise absorbed. The symbol f is the probability of a collision during one flight. Both f and r are assumed to be the same for every flight, independent of its history. The probability that an emitted electron is useful is then P = f/(1 − r + f·r), an expression taken as given here. The theorems evaluate it with the numbers 0 and 1 written in place of r, for real f > 0 and a nonzero denominator.
-/

open Real

namespace UsefulFractionOfSecondaryElectronsAt

/-- For reflection probability r = 0, the useful probability f/(1 − r + f·r) equals the single-flight collision probability f. -/
theorem useful_probability_eq_collision_probability_without_reflection (f : ℝ) (hf : 0 < f) (hne : 1 - 0 + f * 0 ≠ 0) :
    f / (1 - 0 + f * 0) = f := by
  ring

/-- For reflection probability r = 1 and collision probability f > 0, the useful probability f/(1 − r + f·r) equals 1. -/
theorem useful_probability_eq_one_with_total_reflection (f : ℝ) (hf : 0 < f) (hne : 1 - 1 + f * 1 ≠ 0) :
    f / (1 - 1 + f * 1) = 1 := by
  field_simp
  ring

end UsefulFractionOfSecondaryElectronsAt
